import Mathlib

/-!
# Mean and variance of net acid in a resist cell taking up ammonia

Exposure creates acid in a small cell of a resist layer, and ammonia from the air enters it. One ammonia molecule neutralizes one acid molecule, and neither leaves the cell, so the signed count n (acid minus free base) is unaffected by neutralization. The mean number of acids created is a, and the mean number of ammonia molecules taken up is q. For independent Poisson counts, n has the cumulant generating function a(eᶿ − 1) + q(e⁻ᶿ − 1), with θ written th.

For random steps in time, g is the rate of exposure events, b the number of acids created per event (one where b is absent), r the rate of ammonia uptake, and u the mean of n. In the last case, exposure has ended with mean and variance of n both equal to a, ammonia then enters at rate kap·n, and t is the time since the end of exposure.
-/

open Real

namespace MeanAndVarianceOfNetAcid

/-- The first derivative of the cumulant generating function at th = 0 is a − q, the mean acid count minus the mean ammonia count. -/
theorem deriv_cumulant_generating_function_at_zero (a q : ℝ) (ha : 0 < a) (hq : 0 < q) :
    deriv (fun th ↦ a * (exp th - 1) + q * (exp (-th) - 1)) 0 = a - q := by
  have hder : HasDerivAt (fun th ↦ a * (exp th - 1) + q * (exp (-th) - 1)) _ 0 :=
    (((hasDerivAt_id' _).exp.sub_const 1).const_mul a).fun_add (((hasDerivAt_id' _).fun_neg.exp.sub_const 1).const_mul q)
  rw [hder.deriv]
  simp
  ring

/-- For acids created one at a time, the terms with the mean u cancel in the expression for the growth rate of the variance, which leaves g + r. -/
theorem variance_rate_single_steps (g r u : ℝ) (hg : 0 < g) (hr : 0 < r) (hu : 0 < u) :
    g * ((u + 1) ^ 2 - u ^ 2) + r * ((u - 1) ^ 2 - u ^ 2) - 2 * u * (g - r) = g + r := by
  ring

/-- If each exposure event creates b acids at once, the expression for the growth rate of the variance reduces to b²g + r. -/
theorem variance_rate_grouped_acid_creation (g r u b : ℝ) (hg : 0 < g) (hr : 0 < r) (hu : 0 < u) (hb : 0 < b) :
    g * ((u + b) ^ 2 - u ^ 2) + r * ((u - 1) ^ 2 - u ^ 2) - 2 * u * (b * g - r) = b ^ 2 * g + r := by
  ring

/-- With uptake proportional to the signed count, V = a·exp(−kap·t) satisfies the variance equation dV/dt = kap·μ − 2·kap·V when the mean μ is given by the same exponential. -/
theorem exponential_decay_solves_variance_equation (a kap t : ℝ) (ha : 0 < a) (hkap : 0 < kap) (ht : 0 < t) :
    deriv (fun t ↦ a * exp ((-kap) * t)) t = kap * a * exp ((-kap) * t) - 2 * kap * a * exp ((-kap) * t) := by
  have hder : HasDerivAt (fun t ↦ a * exp ((-kap) * t)) _ t :=
    ((hasDerivAt_id' _).const_mul (-kap)).exp.const_mul a
  rw [hder.deriv]
  ring

end MeanAndVarianceOfNetAcid
